import Mathlib

/-!
# Density of states and short-distance spin polarisation of an electron gas around a local moment

Independent electrons fill a three-dimensional parabolic band at zero temperature. M is the band mass, hb the reduced Planck constant, En the Fermi energy and kf = √(2·M·En/hb²) the Fermi wave number. The density, counting both spins, is n = kf³/(3π²).

A fixed local moment S at the origin points along z, with dimensionless component Sv. It couples to the dimensionless electron spin s through H = −Jv·(S·s)·δ(r), where Jv has the dimension energy times volume. To first order in Jv, the spin density (half the difference of the up and down densities) at distance r is

(Jv·Sv/4)·(2·M·kf⁴/(π³·hb²))·(sin x − x·cos x)/x⁴, with x = 2·kf·r.

For small x, the range function (sin x − x·cos x)/x⁴ has the leading term 1/(3x). The spin density formula and this expansion are taken as given. All variables in the theorems are positive.
-/

open Real

namespace DensityOfStatesAndShortDistance

/-- The derivative of the electron density n = (√(2·M·En/hb²))³/(3π²) with respect to the Fermi energy En, which is the density of states for both spins, equals M·kf/(π²·hb²) with kf = √(2·M·En/hb²). -/
theorem density_of_states_at_fermi_energy (En M hb : ℝ) (hEn : 0 < En) (hM : 0 < M) (hhb : 0 < hb) :
    deriv (fun En ↦ (√(2 * M * En / hb ^ 2)) ^ 3 / (3 * π ^ 2)) En = M * √(2 * M * En / hb ^ 2) / (π ^ 2 * hb ^ 2) := by
  have hder : HasDerivAt (fun En ↦ (√(2 * M * En / hb ^ 2)) ^ 3 / (3 * π ^ 2)) _ En :=
    (((((hasDerivAt_id' _).const_mul (2 * M)).div_const (hb ^ 2)).sqrt (by positivity)).fun_pow 3).div_const (3 * π ^ 2)
  rw [hder.deriv]
  field_simp
  ring

/-- The short-distance expression for the spin density, (Jv·Sv/4)·(2·M·kf⁴/(π³·hb²))/(3·2·kf·r), equals M·Jv·Sv·n/(4π·hb²·r), where n = kf³/(3π²) is the electron density. -/
theorem short_distance_spin_density_in_terms_of_electron_density (r kf M hb Jv Sv : ℝ) (hr : 0 < r) (hkf : 0 < kf) (hM : 0 < M) (hhb : 0 < hb)
    (hJv : 0 < Jv) (hSv : 0 < Sv) :
    Jv * Sv / 4 * 2 * M * kf ^ 4 / (π ^ 3 * hb ^ 2) / (3 * 2 * kf * r) = M * Jv * Sv * (kf ^ 3 / (3 * π ^ 2)) / (4 * π * hb ^ 2 * r) := by
  field_simp

end DensityOfStatesAndShortDistance
